import Mathlib

/-!
# One-site density matrix embedding of the half-filled Hubbard model: hopping and kinetic energy

The half-filled Hubbard model on a bipartite lattice of equivalent sites is treated by density matrix embedding, with one impurity site and one non-interacting bath orbital. U is the on-site repulsion and −V the impurity–bath hopping matrix element; the theorems take U > 0 and V > 0. Rr stands for √(U² + 64V²). The following results of the embedding are taken as given. At self-consistency the two-electron ground state has the eigenvalue E = −(U + Rr)/4, with a constant dropped, and the impurity–bath hopping energy −16V²/Rr. Its impurity–bath density matrix element for one spin is gam = ⟨c†b⟩ = 4V/Rr, where c† creates an electron on the impurity and b removes one from the bath. With each hopping term shared equally between its two sites, the kinetic energy per site, ekin, counting both spins, is −2V·gam.
-/

open Real

namespace OneSiteDensityMatrixEmbeddingOf

/-- V times the derivative of the embedded eigenvalue E = −(U + √(U² + 64V²))/4 with respect to V, at fixed U, equals −16V²/Rr, the impurity–bath hopping energy. -/
theorem hopping_times_eigenvalue_derivative_eq_hopping_energy (U V Rr : ℝ) (hU : 0 < U) (hV : 0 < V) (eRr : Rr = √(U ^ 2 + 64 * V ^ 2)) :
    V * deriv (fun V ↦ (-(U + √(U ^ 2 + 64 * V ^ 2))) / 4) V = (-16) * V ^ 2 / Rr := by
  subst eRr
  have hder : HasDerivAt (fun V ↦ (-(U + √(U ^ 2 + 64 * V ^ 2))) / 4) _ V :=
    ((((((hasDerivAt_id' _).fun_pow 2).const_mul 64).const_add (U ^ 2)).sqrt (by positivity)).const_add U).fun_neg.div_const 4
  rw [hder.deriv]
  ring

/-- With the impurity–bath density matrix element gam = 4V/Rr, the expression −2V·gam equals the closed form ekin = −8V²/Rr of the kinetic energy per site. -/
theorem kinetic_energy_per_site_from_density_matrix_element (U V Rr ekin gam : ℝ) (hU : 0 < U) (hV : 0 < V) (eRr : Rr = √(U ^ 2 + 64 * V ^ 2))
    (eekin : ekin = (-8) * V ^ 2 / Rr) (egam : gam = 4 * V / Rr) :
    (-2) * V * gam = ekin := by
  subst egam eekin eRr
  ring

end OneSiteDensityMatrixEmbeddingOf
